import Mathlib

/-!
# Avalanche gain and breakdown voltage of a uniform-field layer

A reverse-biased layer carries a uniform field E. Electrons enter at one face and drift to the other, where no holes enter. The ionisation coefficients per unit path are a = A exp(−B/E) for electrons and k·a for holes, with constant 0 < k < 1. In steady state the total current density is uniform.

x is a times the layer thickness, t is the distance from the electron entrance divided by the thickness, and j is the electron current density at t divided by the total. Mx is the gain, the total current density divided by the electron current density at the entrance.

For breakdown, w is the layer thickness and s is the length x_B/A, where x_B = ln(1/k)/(1 − k) is the value of x at breakdown. The breakdown voltage is B·w/ln(w/s), for w > s.
-/

open Real

namespace AvalancheGainAndBreakdownVoltageOf

/-- The exponential profile of the electron current fraction j satisfies the steady-state equation dj/dt = x·j + k·x·(1 − j), with one ionisation term for electrons and one for holes. -/
theorem electron_current_fraction_satisfies_ionisation_equation (k x t Mx j : ℝ) (hk : 0 < k) (hx : 0 < x) (ht : 0 < t)
    (hne : exp ((-(1 - k)) * x) - k ≠ 0) (hne1 : Mx ≠ 0) (hne2 : 1 - k ≠ 0)
    (hne3 : (1 - k) / (exp ((-(1 - k)) * x) - k) ≠ 0)
    (eMx : Mx = (1 - k) / (exp ((-(1 - k)) * x) - k))
    (ej : j = exp ((1 - k) * x * t) / Mx + k / (1 - k) * (exp ((1 - k) * x * t) - 1)) :
    deriv (fun t ↦ exp ((1 - k) * x * t) / ((1 - k) / (exp ((-(1 - k)) * x) - k)) + k / (1 - k) * (exp ((1 - k) * x * t) - 1)) t = x * j + k * x * (1 - j) := by
  subst ej eMx
  have hder : HasDerivAt (fun t ↦ exp ((1 - k) * x * t) / ((1 - k) / (exp ((-(1 - k)) * x) - k)) + k / (1 - k) * (exp ((1 - k) * x * t) - 1)) _ t :=
    (((hasDerivAt_id' _).const_mul ((1 - k) * x)).exp.div_const ((1 - k) / (exp ((-(1 - k)) * x) - k))).fun_add ((((hasDerivAt_id' _).const_mul ((1 - k) * x)).exp.sub_const 1).const_mul (k / (1 - k)))
  rw [hder.deriv]
  field_simp
  ring

/-- At the electron entrance, t = 0, the same profile gives an electron current fraction of 1/Mx. -/
theorem electron_current_fraction_at_entrance_eq_inverse_gain (k x Mx : ℝ) (hk : 0 < k) (hx : 0 < x) (hne : exp ((-(1 - k)) * x) - k ≠ 0)
    (hne1 : (1 - k) / (exp ((-(1 - k)) * x) - k) ≠ 0) (hne2 : 1 - k ≠ 0) (hne3 : Mx ≠ 0)
    (eMx : Mx = (1 - k) / (exp ((-(1 - k)) * x) - k)) :
    exp ((1 - k) * x * 0) / ((1 - k) / (exp ((-(1 - k)) * x) - k)) + k / (1 - k) * (exp ((1 - k) * x * 0) - 1) = 1 / Mx := by
  subst eMx
  norm_num

/-- At fixed A, B and k, the logarithmic slope of the breakdown voltage with respect to the layer thickness w is 1 − 1/ln(w/s). -/
theorem breakdown_voltage_log_slope_in_thickness (w s : ℝ) (hw : 0 < w) (hs : 0 < s) (hne : log (w / s) ≠ 0) :
    w * deriv (fun w ↦ log (w / log (w / s))) w = 1 - 1 / log (w / s) := by
  have hder : HasDerivAt (fun w ↦ log (w / log (w / s))) _ w :=
    ((hasDerivAt_id' _).fun_div (((hasDerivAt_id' _).div_const s).log (by positivity)) hne).log (by positivity)
  rw [hder.deriv]
  field_simp

end AvalancheGainAndBreakdownVoltageOf
